import Mathlib

/-!
# Hydrolysis ratio of a metal aqua complex from electronegativity equalization

A metal ion M of charge zs with Ns water ligands loses x protons (the hydrolysis ratio, taken as continuous) to a bath of electronegativity y. In this model an atom of element i with partial charge δ has energy ci·δ + δ²/(2gi), where cM, cO, cH are neutral-atom electronegativities and gM, gO, gH are softnesses (inverse hardnesses). The charges minimize the summed atomic energies at total charge zs−x, so all atoms share one electronegativity Xsym and carry partial charges aM, aO, aH. Ssym and Asym sum gi and gi·ci over the complex (one M, Ns O, 2Ns−x H); S0sym and A0sym are their values at x=0. At electronegativity y an atom carries the charge gi·(y−ci); us is one minus this charge for hydrogen. hsym is the hydrolysis ratio at which complex and bath have equal electronegativity.
-/

open Real

namespace HydrolysisRatioOfAMetalAqua

/-- At the common electronegativity Xsym = (Asym + zs − x)/Ssym, the partial charges of the metal, the Ns oxygen atoms and the 2Ns − x hydrogen atoms add up to the charge zs − x of the complex. -/
theorem partial_charges_sum_to_total_charge (x cM cO cH gM gO gH zs Ns Asym Ssym Xsym aH aM aO : ℝ) (hx : 0 < x) (hcM : 0 < cM)
    (hcO : 0 < cO) (hcH : 0 < cH) (hgM : 0 < gM) (hgO : 0 < gO) (hgH : 0 < gH) (hzs : 0 < zs)
    (hNs : 0 < Ns) (hne : Ssym ≠ 0)
    (eAsym : Asym = gM * cM + Ns * gO * cO + (2 * Ns - x) * gH * cH)
    (eSsym : Ssym = gM + Ns * gO + (2 * Ns - x) * gH) (eXsym : Xsym = (Asym + zs - x) / Ssym)
    (eaH : aH = gH * (Xsym - cH)) (eaM : aM = gM * (Xsym - cM)) (eaO : aO = gO * (Xsym - cO)) :
    aM + Ns * aO + (2 * Ns - x) * aH = zs - x := by
  subst eaO eaM eaH eXsym eSsym eAsym
  grind

/-- In terms of the sums for the intact aqua ion, the electronegativity of the complex after losing x protons is (A0sym + zs − x·(1 + gH·cH))/(S0sym − x·gH). -/
theorem electronegativity_after_proton_loss (x cM cO cH gM gO gH zs Ns A0sym S0sym Asym Ssym Xsym : ℝ) (hx : 0 < x) (hcM : 0 < cM)
    (hcO : 0 < cO) (hcH : 0 < cH) (hgM : 0 < gM) (hgO : 0 < gO) (hgH : 0 < gH) (hzs : 0 < zs)
    (hNs : 0 < Ns) (hne : Ssym ≠ 0) (hne1 : S0sym - x * gH ≠ 0)
    (eA0sym : A0sym = gM * cM + Ns * gO * cO + 2 * Ns * gH * cH)
    (eS0sym : S0sym = gM + Ns * gO + 2 * Ns * gH)
    (eAsym : Asym = gM * cM + Ns * gO * cO + (2 * Ns - x) * gH * cH)
    (eSsym : Ssym = gM + Ns * gO + (2 * Ns - x) * gH) (eXsym : Xsym = (Asym + zs - x) / Ssym) :
    Xsym = (A0sym + zs - x * (1 + gH * cH)) / (S0sym - x * gH) := by
  subst eXsym eSsym eAsym eS0sym eA0sym
  ring

/-- The derivative of the electronegativity of the complex with respect to the hydrolysis ratio x is −(1 − aH)/Ssym, where aH is the hydrogen charge and Ssym the total softness. -/
theorem deriv_electronegativity_wrt_hydrolysis_ratio (x cM cO cH gM gO gH zs Ns Ssym Asym Xsym aH : ℝ) (hx : 0 < x) (hcM : 0 < cM)
    (hcO : 0 < cO) (hcH : 0 < cH) (hgM : 0 < gM) (hgO : 0 < gO) (hgH : 0 < gH) (hzs : 0 < zs)
    (hNs : 0 < Ns) (hne : Ssym ≠ 0) (hne1 : gM + Ns * gO + (2 * Ns - x) * gH ≠ 0)
    (eSsym : Ssym = gM + Ns * gO + (2 * Ns - x) * gH)
    (eAsym : Asym = gM * cM + Ns * gO * cO + (2 * Ns - x) * gH * cH)
    (eXsym : Xsym = (Asym + zs - x) / Ssym) (eaH : aH = gH * (Xsym - cH)) :
    deriv (fun x ↦ (gM * cM + Ns * gO * cO + (2 * Ns - x) * gH * cH + zs - x) / (gM + Ns * gO + (2 * Ns - x) * gH)) x = (-(1 - aH)) / Ssym := by
  subst eaH eXsym eAsym eSsym
  have hder : HasDerivAt (fun x ↦ (gM * cM + Ns * gO * cO + (2 * Ns - x) * gH * cH + zs - x) / (gM + Ns * gO + (2 * Ns - x) * gH)) _ x :=
    (((((((hasDerivAt_id' _).const_sub (2 * Ns)).mul_const gH).mul_const cH).const_add (gM * cM + Ns * gO * cO)).add_const zs).fun_sub (hasDerivAt_id' _)).fun_div ((((hasDerivAt_id' _).const_sub (2 * Ns)).mul_const gH).const_add (gM + Ns * gO)) hne1
  rw [hder.deriv]
  grind

/-- Let hsym = (zs − δM − Ns·δO − 2Ns·δH)/(1 − δH), with δi = gi·(y − ci) the partial charges at the electronegativity of the bath. After losing hsym protons, the complex has the electronegativity y of the bath. -/
theorem partial_charge_ratio_gives_bath_electronegativity (y cM cO cH gM gO gH zs Ns hsym : ℝ) (hy : 0 < y) (hcM : 0 < cM) (hcO : 0 < cO)
    (hcH : 0 < cH) (hgM : 0 < gM) (hgO : 0 < gO) (hgH : 0 < gH) (hzs : 0 < zs) (hNs : 0 < Ns)
    (hne : 1 - gH * (y - cH) ≠ 0) (hne1 : gM + Ns * gO + (2 * Ns - hsym) * gH ≠ 0)
    (ehsym : hsym = (zs - gM * (y - cM) - Ns * gO * (y - cO) - 2 * Ns * gH * (y - cH)) / (1 - gH * (y - cH))) :
    (gM * cM + Ns * gO * cO + (2 * Ns - hsym) * gH * cH + zs - hsym) / (gM + Ns * gO + (2 * Ns - hsym) * gH) = y := by
  subst ehsym
  grind

/-- The hydrolysis ratio hsym, written in the partial charges at the electronegativity of the bath, equals (A0sym + zs − S0sym·y)/(1 + gH·cH − gH·y). -/
theorem hydrolysis_ratio_in_terms_of_aqua_ion_sums (y cM cO cH gM gO gH zs Ns A0sym S0sym hsym : ℝ) (hy : 0 < y) (hcM : 0 < cM)
    (hcO : 0 < cO) (hcH : 0 < cH) (hgM : 0 < gM) (hgO : 0 < gO) (hgH : 0 < gH) (hzs : 0 < zs)
    (hNs : 0 < Ns) (hne : 1 - gH * (y - cH) ≠ 0) (hne1 : 1 + gH * cH - gH * y ≠ 0)
    (eA0sym : A0sym = gM * cM + Ns * gO * cO + 2 * Ns * gH * cH)
    (eS0sym : S0sym = gM + Ns * gO + 2 * Ns * gH)
    (ehsym : hsym = (zs - gM * (y - cM) - Ns * gO * (y - cO) - 2 * Ns * gH * (y - cH)) / (1 - gH * (y - cH))) :
    hsym = (A0sym + zs - S0sym * y) / (1 + gH * cH - gH * y) := by
  subst ehsym eS0sym eA0sym
  ring

/-- The expression y − gH·(y − cH)²/2 for the energy per added proton at electronegativity y equals cH + (1 − (1 − δH)²)/(2gH), where δH = gH·(y − cH) is the hydrogen charge. -/
theorem proton_energy_in_terms_of_hydrogen_charge (y cH gH : ℝ) (hy : 0 < y) (hcH : 0 < cH) (hgH : 0 < gH) :
    y - gH * (y - cH) ^ 2 / 2 = cH + (1 - (1 - gH * (y - cH)) ^ 2) / (2 * gH) := by
  field_simp
  ring

/-- The derivative of the energy per added proton, y − gH·(y − cH)²/2, with respect to the electronegativity y is one minus the hydrogen charge gH·(y − cH). -/
theorem deriv_proton_energy_wrt_electronegativity (y cH gH : ℝ) (hy : 0 < y) (hcH : 0 < cH) (hgH : 0 < gH) :
    deriv (fun y ↦ y - gH * (y - cH) ^ 2 / 2) y = 1 - gH * (y - cH) := by
  have hder : HasDerivAt (fun y ↦ y - gH * (y - cH) ^ 2 / 2) _ y :=
    (hasDerivAt_id' _).fun_sub (((((hasDerivAt_id' _).sub_const cH).fun_pow 2).const_mul gH).div_const 2)
  rw [hder.deriv]
  ring

/-- At the bath electronegativity y = cH + (1 − us)/gH, where hydrogen carries the charge 1 − us, the partial-charge formula for the hydrolysis ratio equals S0sym/gH − C/us, with C = S0sym·(cH + 1/gH) − A0sym − zs. -/
theorem hydrolysis_ratio_in_terms_of_one_minus_hydrogen_charge (cM cO cH gM gO gH zs Ns us A0sym S0sym : ℝ) (hcM : 0 < cM) (hcO : 0 < cO) (hcH : 0 < cH)
    (hgM : 0 < gM) (hgO : 0 < gO) (hgH : 0 < gH) (hzs : 0 < zs) (hNs : 0 < Ns) (hus : 0 < us)
    (hne : 1 - gH * (cH + (1 - us) / gH - cH) ≠ 0)
    (eA0sym : A0sym = gM * cM + Ns * gO * cO + 2 * Ns * gH * cH)
    (eS0sym : S0sym = gM + Ns * gO + 2 * Ns * gH) :
    (zs - gM * (cH + (1 - us) / gH - cM) - Ns * gO * (cH + (1 - us) / gH - cO) - 2 * Ns * gH * (cH + (1 - us) / gH - cH)) / (1 - gH * (cH + (1 - us) / gH - cH)) = S0sym / gH - (S0sym * (cH + 1 / gH) - A0sym - zs) / us := by
  subst eS0sym eA0sym
  grind

/-- With the bath electronegativity y and all other parameters fixed, the derivative of the partial-charge formula for the hydrolysis ratio with respect to the metal's neutral-atom electronegativity cM is gM/(1 − δH), where δH = gH·(y − cH). -/
theorem deriv_hydrolysis_ratio_wrt_metal_electronegativity (y cM cO cH gM gO gH zs Ns : ℝ) (hy : 0 < y) (hcM : 0 < cM) (hcO : 0 < cO) (hcH : 0 < cH)
    (hgM : 0 < gM) (hgO : 0 < gO) (hgH : 0 < gH) (hzs : 0 < zs) (hNs : 0 < Ns)
    (hne : 1 - gH * (y - cH) ≠ 0) :
    deriv (fun cM ↦ (zs - gM * (y - cM) - Ns * gO * (y - cO) - 2 * Ns * gH * (y - cH)) / (1 - gH * (y - cH))) cM = gM / (1 - gH * (y - cH)) := by
  have hder : HasDerivAt (fun cM ↦ (zs - gM * (y - cM) - Ns * gO * (y - cO) - 2 * Ns * gH * (y - cH)) / (1 - gH * (y - cH))) _ cM :=
    ((((((hasDerivAt_id' _).const_sub y).const_mul gM).const_sub zs).sub_const (Ns * gO * (y - cO))).sub_const (2 * Ns * gH * (y - cH))).div_const (1 - gH * (y - cH))
  rw [hder.deriv]
  ring

end HydrolysisRatioOfAMetalAqua
